import Mathlib

/-!
# Barrier height, kink action and determinant ratio of a quartic double well

Tunnelling in a double well is treated by imaginary-time path integrals to Gaussian order. The following is taken as given. For a mass-weighted coordinate x, the potential is V(x) = w²(x²−x0²)²/(8·x0²), with minima at ±x0 and harmonic angular frequency w in each. The kink, the least-action path between the wells in imaginary time τ, is X(τ) = x0·tanh(wτ/2), with action S = 2w·x0²/3.

Fluctuations about the kink are governed by J = −d²/dτ² + V″(X(τ)), and those about a minimum by J₀ = −d²/dτ² + w². For a constant λ > 0, put kap = 2√(1+λ/w²) and z = wτ/2. Then u = exp(kap·z)·Q(tanh z) solves (J+λ)u = 0, where Q(v) = 3v² − 3·kap·v + kap² − 1. On a long time interval, the determinant ratio det(J+λ)/det(J₀+λ) equals Q(1)/Q(−1).
-/

open Real

namespace BarrierHeightKinkActionAndDeterminant

/-- At the midpoint x = 0 between the wells, the potential has the value V(0) = w²·x0²/8, the barrier height. -/
theorem barrier_height_of_double_well (x0 w : ℝ) (hx0 : 0 < x0) (hw : 0 < w) :
    w ^ 2 * (0 ^ 2 - x0 ^ 2) ^ 2 / (8 * x0 ^ 2) = w ^ 2 * x0 ^ 2 / 8 := by
  field_simp
  ring

/-- The expression 2w·x0²/3 for the kink action equals 16·V(0)/(3w), where V(0) is the barrier height. -/
theorem kink_action_in_terms_of_barrier_height (x0 w : ℝ) (hx0 : 0 < x0) (hw : 0 < w) :
    2 * w * x0 ^ 2 / 3 = 16 * (w ^ 2 * (0 ^ 2 - x0 ^ 2) ^ 2 / (8 * x0 ^ 2)) / (3 * w) := by
  field_simp
  ring

/-- For kap > 0 and Q(−1) ≠ 0, the ratio Q(1)/Q(−1) of the values of Q at the two ends of the kink equals (kap − 1)(kap − 2)/[(kap + 1)(kap + 2)]. -/
theorem fluctuation_polynomial_ratio_factorises (kap : ℝ) (hkap : 0 < kap) (hne : 3 * (-1) ^ 2 - 3 * kap * (-1) + kap ^ 2 - 1 ≠ 0) :
    (3 * 1 ^ 2 - 3 * kap * 1 + kap ^ 2 - 1) / (3 * (-1) ^ 2 - 3 * kap * (-1) + kap ^ 2 - 1) = (kap - 1) * (kap - 2) / ((kap + 1) * (kap + 2)) := by
  ring

end BarrierHeightKinkActionAndDeterminant
